import Mathlib

/-!
# Oxide formation energies and the steam-to-hydrogen ratio over silicon

Silicon and a metal M are exposed to a mixture of steam and hydrogen. The solids are pure phases. uM, uX, uS and uQ are the chemical potentials of M, its oxide M_aO_b, silicon and SiO₂, and uO is the standard chemical potential of O₂ gas. GoxS is the standard Gibbs energy of forming M_aO_b from M and O₂, per mole of O₂ consumed.

A well-mixed parcel of gas starts with w moles of steam and hh moles of hydrogen; free O₂ is not counted. Silicon consumes s moles of steam by Si + 2 H₂O → SiO₂ + 2 H₂. The number k is a steam-to-hydrogen ratio: the one at which silicon and SiO₂ coexist where silicon consumes steam, and the upper limit for keeping the metal bare where O₂ leaks in.
-/

open Real

namespace OxideFormationEnergiesAndTheSteam

/-- The Gibbs energy change of (2a/b) M + SiO₂ → (2/b) M_aO_b + Si is the formation energy of the metal oxide minus that of SiO₂, each per mole of O₂. -/
theorem exchange_energy_eq_difference_of_formation_energies (uO uX uM uS uQ a b GoxS : ℝ) (ha : 0 < a) (hb : 0 < b)
    (eGoxS : GoxS = 2 * uX / b - 2 * a * uM / b - uO) :
    2 * uX / b + uS - 2 * a * uM / b - uQ = GoxS - (uQ - uS - uO) := by
  subst eGoxS
  ring

/-- As silicon consumes steam, the steam-to-hydrogen ratio (w − s)/(hh + s) changes with s at the rate −(w + hh)/(hh + s)². -/
theorem deriv_steam_hydrogen_ratio_wrt_steam_consumed (w hh s : ℝ) (hw : 0 < w) (hhh : 0 < hh) (hs : 0 < s) :
    deriv (fun s ↦ (w - s) / (hh + s)) s = (-(w + hh)) / (hh + s) ^ 2 := by
  have hder : HasDerivAt (fun s ↦ (w - s) / (hh + s)) _ s :=
    ((hasDerivAt_id' _).const_sub w).fun_div ((hasDerivAt_id' _).const_add hh) (by positivity)
  rw [hder.deriv]
  ring

/-- Once silicon has consumed (w − k·hh)/(1 + k) moles of steam, the steam-to-hydrogen ratio is k. -/
theorem steam_hydrogen_ratio_at_end_of_silicon_oxidation (w hh k : ℝ) (hw : 0 < w) (hhh : 0 < hh) (hk : 0 < k)
    (hne : hh + (w - k * hh) / (1 + k) ≠ 0) :
    (w - (w - k * hh) / (1 + k)) / (hh + (w - k * hh) / (1 + k)) = k := by
  grind

/-- Once silicon has consumed (w − k·hh)/(1 + k) moles of steam, the fraction of the initial steam left unreacted is (k + k·hh/w)/(1 + k). -/
theorem unreacted_steam_fraction_at_end_of_silicon_oxidation (w hh k : ℝ) (hw : 0 < w) (hhh : 0 < hh) (hk : 0 < k) :
    1 - (w - k * hh) / ((1 + k) * w) = (k + k * hh / w) / (1 + k) := by
  field_simp
  ring

/-- If (k·hh − w)/(2(1 + k)) moles of O₂ leak into the initial gas and are completely converted to steam, the steam-to-hydrogen ratio becomes k. -/
theorem steam_hydrogen_ratio_at_limiting_oxygen_leak (w hh k : ℝ) (hw : 0 < w) (hhh : 0 < hh) (hk : 0 < k)
    (hne : hh - 2 * ((k * hh - w) / (2 * (1 + k))) ≠ 0) :
    (w + 2 * ((k * hh - w) / (2 * (1 + k)))) / (hh - 2 * ((k * hh - w) / (2 * (1 + k)))) = k := by
  grind

end OxideFormationEnergiesAndTheSteam
